import Mathlib

/-!
# Energy Balance of Impact Ionisation in a Semiconductor with Aligned Parabolic Bands

A primary electron in the conduction band lifts a valence electron across the gap, leaving two conduction electrons and a hole. The bands are isotropic and parabolic with both extrema at wave vector zero, and momentum is conserved without a reciprocal lattice vector.

In units with ħ = 1, k, k1 and k2 are the components along one axis of the wave vectors of the primary and the two final electrons. Ks = k1 + k2 is the pair's total, and k − Ks belongs to the hole. The masses are mc for electrons and mv for the hole, with Mt = 2·mc + mv and mred = 2·mc·mv/Mt. The relative motions are ps = Ks − 2·mc·k/Mt, between pair and hole, and qs = (k1 − k2)/2, within the pair. en is the primary electron's energy above the conduction band edge, and gap is the band gap.
-/

open Real

namespace EnergyBalanceOfImpactIonisationIn

/-- Along one axis, the kinetic energies of the two final electrons and the hole add up to the energy of their common motion with mass Mt plus the energies of two relative motions, ps with mass mred and qs with mass mc/2. -/
theorem kinetic_energy_eq_common_plus_relative_motions (k k1 k2 mc mv Ks Mt mred ps qs : ℝ) (hmc : 0 < mc) (hmv : 0 < mv) (eKs : Ks = k1 + k2)
    (eMt : Mt = 2 * mc + mv) (emred : mred = 2 * mc * mv / Mt)
    (eps : ps = Ks - 2 * mc * k / Mt) (eqs : qs = (k1 - k2) / 2) :
    (k1 ^ 2 + k2 ^ 2) / (2 * mc) + (k - Ks) ^ 2 / (2 * mv) = k ^ 2 / (2 * Mt) + ps ^ 2 / (2 * mred) + qs ^ 2 / mc := by
  subst eqs eps emred eMt eKs
  field_simp
  ring

/-- The primary electron's energy minus the gap and minus the share en·mc/Mt of the common motion equals (mc + mv)/Mt times the excess of en over the threshold energy gap·Mt/(mc + mv). -/
theorem energy_for_relative_motion_eq_scaled_excess_over_threshold (mc mv en gap Mt : ℝ) (hmc : 0 < mc) (hmv : 0 < mv) (hen : 0 < en) (hgap : 0 < gap)
    (eMt : Mt = 2 * mc + mv) :
    en - gap - en * mc / Mt = (mc + mv) / Mt * (en - gap * Mt / (mc + mv)) := by
  subst eMt
  field_simp
  ring

end EnergyBalanceOfImpactIonisationIn
